import Mathlib

/-!
# Surface scattering in a metal film with an ellipsoidal Fermi surface

A metal film of thickness d carries current along x. Its degenerate semiclassical electrons (charge −e) occupy one ellipsoidal band aligned with the film axes. The mass is m1 along the current and m3 along the normal; en is the Fermi energy, ns the electron density, ts the bulk relaxation time, and ps the probability of specular rather than diffuse surface reflection.

At distance z from one surface, h is the distribution's field-induced deviation divided by its bulk value. For electrons leaving that surface, ell is ts times their normal speed, and Aa = 1 − h(0).

The conductivity is taken as e²gD, with density of states g = 3·ns/(2·en). To first order in the inverse thickness xx = 1/d, the diffusion coefficient along x is taken as D = 2·ts·en/(3·m1) − (1 − ps)·ts²·xx·en·√(2·en/m3)/(4·m1).
-/

open Real

namespace SurfaceScatteringInAMetalFilm

/-- For positive z, ell and Aa, the profile h(z) = 1 − Aa·exp(−z/ell) satisfies the reduced linearised Boltzmann equation ell·dh/dz + h = 1. -/
theorem exponential_profile_solves_reduced_boltzmann_equation (z ell Aa : ℝ) (hz : 0 < z) (hell : 0 < ell) (hAa : 0 < Aa) :
    ell * deriv (fun z ↦ 1 - Aa * exp ((-z) / ell)) z + 1 - Aa * exp ((-z) / ell) = 1 := by
  have hder : HasDerivAt (fun z ↦ 1 - Aa * exp ((-z) / ell)) _ z :=
    (((hasDerivAt_id' _).fun_neg.div_const ell).exp.const_mul Aa).const_sub 1
  rw [hder.deriv]
  field_simp
  ring

/-- For positive parameters, the derivative of 1/(gD), which is e² times the resistivity, with respect to the inverse thickness xx at xx = 0 equals (3/8)·(1 − ps)·m1·√(2·en/m3)/ns. This value does not contain the relaxation time ts. -/
theorem resistivity_slope_in_inverse_thickness (ts en m1 m3 ns ps : ℝ) (hts : 0 < ts) (hen : 0 < en) (hm1 : 0 < m1) (hm3 : 0 < m3)
    (hns : 0 < ns) (hps : 0 < ps)
    (hne : 3 * ns / (2 * en) * (ts * 2 * en / (3 * m1) - (1 - ps) * ts ^ 2 * 0 * en * √(2 * en / m3) / (4 * m1)) ≠ 0) :
    deriv (fun xx ↦ 1 / (3 * ns / (2 * en) * (ts * 2 * en / (3 * m1) - (1 - ps) * ts ^ 2 * xx * en * √(2 * en / m3) / (4 * m1)))) 0 = 3 / 8 * (1 - ps) * m1 * √(2 * en / m3) / ns := by
  have hder : HasDerivAt (fun xx ↦ 1 / (3 * ns / (2 * en) * (ts * 2 * en / (3 * m1) - (1 - ps) * ts ^ 2 * xx * en * √(2 * en / m3) / (4 * m1)))) _ 0 :=
    (hasDerivAt_const _ 1).fun_div (((((((hasDerivAt_id' _).const_mul ((1 - ps) * ts ^ 2)).mul_const en).mul_const (√(2 * en / m3))).div_const (4 * m1)).const_sub (ts * 2 * en / (3 * m1))).const_mul (3 * ns / (2 * en))) (by positivity)
  rw [hder.deriv]
  field_simp
  ring

end SurfaceScatteringInAMetalFilm
